import Mathlib

/-!
# The two-bias formula for diffraction-based overlay

Two stacked gratings of equal period diffract light. The asymmetry A is the normalized intensity of order +1 minus that of order −1. The premise is the linear law A = K1·s, where s is the upper grating's displacement relative to the lower and K1 is the sensitivity. Two cells with programmed biases +d1 and −d1 share the overlay error o, giving readings A₊ = K1(o+d1) and A₋ = K1(o−d1). The two-bias overlay estimate is d1(A₊+A₋)/(A₊−A₋). In derivatives, the variable p1 stands for A₊ and m1 for A₋.

Three departures are treated separately: a cubic term, A = K1(s+g·s³); a constant a1 added to both readings; and unequal sensitivities, K1(1+ep) in the plus cell and K1(1−ep) in the minus cell. The theorems take K1, o, d1, g, a1 and ep to be positive.
-/

open Real

namespace TheTwoBiasFormulaForDiffraction

/-- Under the linear law with the same sensitivity in both cells, the two-bias estimate equals the overlay error o. -/
theorem two_bias_estimate_eq_overlay (K1 o d1 : ℝ) (hK1 : 0 < K1) (ho : 0 < o) (hd1 : 0 < d1)
    (hne : K1 * (o + d1) - K1 * (o - d1) ≠ 0) :
    d1 * (K1 * (o + d1) + K1 * (o - d1)) / (K1 * (o + d1) - K1 * (o - d1)) = o := by
  grind

/-- With the cubic term included, the sum of the two readings, divided by K1, is 2o(1 + g(o² + 3d1²)). -/
theorem sum_of_readings_with_cubic_term (o d1 g : ℝ) (ho : 0 < o) (hd1 : 0 < d1) (hg : 0 < g) :
    o + d1 + g * (o + d1) ^ 3 + (o - d1) + g * (o - d1) ^ 3 = 2 * o * (1 + g * (o ^ 2 + 3 * d1 ^ 2)) := by
  ring

/-- With the cubic term included, the difference A₊ − A₋, divided by K1, is 2d1(1 + g(d1² + 3o²)). -/
theorem difference_of_readings_with_cubic_term (o d1 g : ℝ) (ho : 0 < o) (hd1 : 0 < d1) (hg : 0 < g) :
    o + d1 + g * (o + d1) ^ 3 - (o - d1) - g * (o - d1) ^ 3 = 2 * d1 * (1 + g * (d1 ^ 2 + 3 * o ^ 2)) := by
  ring

/-- At the readings given by the linear law, the derivative of the estimate with respect to A₊, with A₋ held fixed, is (d1 − o)/(2·K1·d1). -/
theorem deriv_estimate_wrt_plus_reading (K1 o d1 : ℝ) (hK1 : 0 < K1) (ho : 0 < o) (hd1 : 0 < d1)
    (hne : K1 * (o + d1) - K1 * (o - d1) ≠ 0) :
    deriv (fun p1 ↦ d1 * (p1 + K1 * (o - d1)) / (p1 - K1 * (o - d1))) (K1 * (o + d1)) = (d1 - o) / (2 * K1 * d1) := by
  have hder : HasDerivAt (fun p1 ↦ d1 * (p1 + K1 * (o - d1)) / (p1 - K1 * (o - d1))) _ (K1 * (o + d1)) :=
    (((hasDerivAt_id' _).add_const (K1 * (o - d1))).const_mul d1).fun_div ((hasDerivAt_id' _).sub_const (K1 * (o - d1))) (by positivity)
  rw [hder.deriv]
  grind

/-- At the readings given by the linear law, the derivative of the estimate with respect to A₋, with A₊ held fixed, is (d1 + o)/(2·K1·d1). -/
theorem deriv_estimate_wrt_minus_reading (K1 o d1 : ℝ) (hK1 : 0 < K1) (ho : 0 < o) (hd1 : 0 < d1)
    (hne : K1 * (o + d1) - K1 * (o - d1) ≠ 0) :
    deriv (fun m1 ↦ d1 * (K1 * (o + d1) + m1) / (K1 * (o + d1) - m1)) (K1 * (o - d1)) = (d1 + o) / (2 * K1 * d1) := by
  have hder : HasDerivAt (fun m1 ↦ d1 * (K1 * (o + d1) + m1) / (K1 * (o + d1) - m1)) _ (K1 * (o - d1)) :=
    (((hasDerivAt_id' _).const_add (K1 * (o + d1))).const_mul d1).fun_div ((hasDerivAt_id' _).const_sub (K1 * (o + d1))) (by positivity)
  rw [hder.deriv]
  grind

/-- The squares of (d1 − o)/(2·K1·d1) and (d1 + o)/(2·K1·d1), the derivatives of the estimate with respect to the two readings, add up to (1 + o²/d1²)/(2·K1²). -/
theorem sum_of_squared_estimate_derivatives (K1 o d1 : ℝ) (hK1 : 0 < K1) (ho : 0 < o) (hd1 : 0 < d1) :
    ((d1 - o) / (2 * K1 * d1)) ^ 2 + ((d1 + o) / (2 * K1 * d1)) ^ 2 = (1 + o ^ 2 / d1 ^ 2) / (2 * K1 ^ 2) := by
  field_simp
  ring

/-- If the same constant a1 is added to both linear readings, the estimate is o + a1/K1. -/
theorem common_offset_shifts_estimate (K1 o d1 a1 : ℝ) (hK1 : 0 < K1) (ho : 0 < o) (hd1 : 0 < d1) (ha1 : 0 < a1)
    (hne : K1 * (o + d1) - K1 * (o - d1) ≠ 0) :
    d1 * (K1 * (o + d1) + a1 + K1 * (o - d1) + a1) / (K1 * (o + d1) - K1 * (o - d1)) = o + a1 / K1 := by
  grind

/-- With the sensitivity scaled by 1 + ep in the plus cell and by 1 − ep in the minus cell, the estimate, written without the common factor K1, equals d1(o + ep·d1)/(d1 + ep·o). -/
theorem estimate_with_unequal_sensitivities (o d1 ep : ℝ) (ho : 0 < o) (hd1 : 0 < d1) (hep : 0 < ep)
    (hne : (1 + ep) * (o + d1) - (1 - ep) * (o - d1) ≠ 0) :
    d1 * ((1 + ep) * (o + d1) + (1 - ep) * (o - d1)) / ((1 + ep) * (o + d1) - (1 - ep) * (o - d1)) = d1 * (o + ep * d1) / (d1 + ep * o) := by
  field_simp
  ring

end TheTwoBiasFormulaForDiffraction
